import Mathlib

/-!
# One-loop QED vertex: the zero-transfer value and the collinear factor

Consider the electron's Dirac form factor in one-loop QED, in Feynman gauge, renormalised on shell and regulated in d = 4 − 2ε dimensions. The variable ep is ε. With electron mass m, spacelike momentum transfer Q and regularisation scale μ, the vertex diagram contributes, in units of α/4π,

V(Q²) = c μ^(2ε) ∫₀¹ dy {(1 − 2ε)/ε · D^(−ε) + [(Q² + 2m²)/(ε(1 − 2ε)) + 2m²] D^(−1−ε)},

where D = m² + y(1 − y)Q², c = exp(εγ_E) Γ(1 + ε) and γ_E is Euler's constant. The leg corrections subtract V(0). For Q ≫ m, the massive form factor is the massless one times the collinear factor Z_J = 1 + (α/4π)z, where z is the contribution of two collinear integrals minus V(0). The theorems combine the rational terms of V(0) and z, with the common factor c(μ²/m²)^ε removed.
-/

open Real

namespace OneLoopQedVertexTheZero

/-- For ε > 0 and ε ≠ 1/2, the three rational terms of the vertex V(0) at zero momentum transfer, (1 − 2ε)/ε, 2/(ε(1 − 2ε)) and 2, add up to (3 − 2ε)/(ε(1 − 2ε)). -/
theorem vertex_terms_at_zero_transfer_sum (ep : ℝ) (hep : 0 < ep) (hne : ep * (1 - 2 * ep) ≠ 0) :
    (1 - 2 * ep) / ep + 2 / (ep * (1 - 2 * ep)) + 2 = (3 - 2 * ep) / (ep * (1 - 2 * ep)) := by
  grind

/-- For ε > 0 and ε ≠ 1/2, the term 2/(ε²(1 − 2ε)) of the two collinear integrals minus the term (3 − 2ε)/(ε(1 − 2ε)) of V(0) equals (2 − 3ε + 2ε²)/(ε²(1 − 2ε)), the rational factor of z. -/
theorem collinear_term_minus_zero_transfer_vertex_term (ep : ℝ) (hep : 0 < ep) (hne : ep ^ 2 * (1 - 2 * ep) ≠ 0) (hne1 : ep * (1 - 2 * ep) ≠ 0) :
    2 / (ep ^ 2 * (1 - 2 * ep)) - (3 - 2 * ep) / (ep * (1 - 2 * ep)) = (2 - 3 * ep + 2 * ep ^ 2) / (ep ^ 2 * (1 - 2 * ep)) := by
  field_simp
  ring

end OneLoopQedVertexTheZero
